import Mathlib

/-!
# Orbital weight in the upper Γ₇ valence level of wurtzite

At the zone centre of a wurtzite crystal, three p-like orbitals with spin form the valence states. Their Hamiltonian is taken as H = d1·L_z² + d2·L_z·σ_z + d3·(L_x·σ_x + L_y·σ_y), with z along the c axis, L the dimensionless angular momentum with L = 1, and σ the Pauli matrices. The real coefficients d1, d2 and d3 are energies, and d3 is taken as positive. Energies are counted from the p_z level without spin–orbit coupling. r2 and r3 are the upper and lower Γ₇ levels, given by the two roots of the 2×2 block that mixes an L_z = ±1 orbital with the p_z orbital. The eigenvector of the upper level gives the L_z = ±1 orbital the weight r2²/(r2² + 2·d3²).
-/

open Real

namespace OrbitalWeightInTheUpperValence

/-- The weight of the L_z = ±1 orbital in the upper Γ₇ level, r2²/(r2² + 2·d3²), equals r2/(r2 − r3). -/
theorem upper_level_orbital_weight_eq_level_ratio (d1 d2 d3 r2 r3 : ℝ) (hd3 : 0 < d3) (hne : r2 ^ 2 + 2 * d3 ^ 2 ≠ 0) (hne1 : r2 - r3 ≠ 0)
    (er2 : r2 = (d1 - d2) / 2 + √(((d1 - d2) / 2) ^ 2 + 2 * d3 ^ 2))
    (er3 : r3 = (d1 - d2) / 2 - √(((d1 - d2) / 2) ^ 2 + 2 * d3 ^ 2)) :
    r2 ^ 2 / (r2 ^ 2 + 2 * d3 ^ 2) = r2 / (r2 - r3) := by
  subst er3 er2
  grind

/-- The derivative of the upper Γ₇ level with respect to d1, at fixed d2 and d3, equals r2/(r2 − r3). -/
theorem deriv_upper_level_wrt_d1_eq_level_ratio (d1 d2 d3 r2 r3 : ℝ) (hd3 : 0 < d3) (hne : r2 - r3 ≠ 0)
    (er2 : r2 = (d1 - d2) / 2 + √(((d1 - d2) / 2) ^ 2 + 2 * d3 ^ 2))
    (er3 : r3 = (d1 - d2) / 2 - √(((d1 - d2) / 2) ^ 2 + 2 * d3 ^ 2)) :
    deriv (fun d1 ↦ (d1 - d2) / 2 + √(((d1 - d2) / 2) ^ 2 + 2 * d3 ^ 2)) d1 = r2 / (r2 - r3) := by
  subst er3 er2
  have hder : HasDerivAt (fun d1 ↦ (d1 - d2) / 2 + √(((d1 - d2) / 2) ^ 2 + 2 * d3 ^ 2)) _ d1 :=
    (((hasDerivAt_id' _).sub_const d2).div_const 2).fun_add ((((((hasDerivAt_id' _).sub_const d2).div_const 2).fun_pow 2).add_const (2 * d3 ^ 2)).sqrt (by positivity))
  rw [hder.deriv]
  field_simp
  ring

end OrbitalWeightInTheUpperValence
